import Mathlib

/-!
# Yield stress and force offset from two bonded pads

Two hard balls are bonded to plastic pads with the same yield stress Ys and end with the same contact radius a. Ball and substrate are rigid and flat, the pad is a perfectly plastic von Mises solid, and friction reaches the shear yield stress Ys/√3 on both faces. The force gauge adds an unknown constant offset to the true force.

In the flow, V is the ball's speed of descent, t the current pad thickness, r the distance from the axis and z the height above the substrate. The radial velocity is V·r/(2t) and the axial velocity −V·z/t.

For bonds 1 and 2, p1 and p2 are the gauge readings, and u1 and u2 the reciprocals of the residual pad thicknesses. With ss = (p2 − p1)/(u2 − u1) and bs = 3√3/(2a), the model gives Ys = 3√3·ss/(2π·a³) and the offset p1 − ss·(bs + u1).
-/

open Real

namespace YieldStressAndForceOffsetFrom

/-- The radial velocity V·r/(2t) and the axial velocity −V·z/t together have zero divergence, so the flow conserves volume. -/
theorem squeeze_flow_is_divergence_free (r z t V : ℝ) (hr : 0 < r) (hz : 0 < z) (ht : 0 < t) (hV : 0 < V) :
    deriv (fun r ↦ r * V * r / (2 * t)) r / r + deriv (fun z ↦ (-V) * z / t) z = 0 := by
  have hder1 : HasDerivAt (fun r ↦ r * V * r / (2 * t)) _ r :=
    (((hasDerivAt_id' _).mul_const V).fun_mul (hasDerivAt_id' _)).div_const (2 * t)
  have hder2 : HasDerivAt (fun z ↦ (-V) * z / t) _ z :=
    ((hasDerivAt_id' _).const_mul (-V)).div_const t
  rw [hder1.deriv, hder2.deriv]
  field_simp
  ring

/-- The derivative of the yield stress with respect to the first reading, divided by the yield stress, is −1/(p2 − p1). -/
theorem yield_stress_log_deriv_first_reading (a p1 p2 u1 u2 ss Ys : ℝ) (ha : 0 < a) (hp1 : 0 < p1) (hp2 : 0 < p2) (hu1 : 0 < u1)
    (hu2 : 0 < u2) (hne : u2 - u1 ≠ 0) (hne1 : Ys ≠ 0) (hne2 : p2 - p1 ≠ 0)
    (ess : ss = (p2 - p1) / (u2 - u1)) (eYs : Ys = 3 * √3 * ss / (2 * π * a ^ 3)) :
    deriv (fun p1 ↦ 3 * √3 * ((p2 - p1) / (u2 - u1)) / (2 * π * a ^ 3)) p1 / Ys = (-1) / (p2 - p1) := by
  subst eYs ess
  have hder : HasDerivAt (fun p1 ↦ 3 * √3 * ((p2 - p1) / (u2 - u1)) / (2 * π * a ^ 3)) _ p1 :=
    ((((hasDerivAt_id' _).const_sub p2).div_const (u2 - u1)).const_mul (3 * √3)).div_const (2 * π * a ^ 3)
  rw [hder.deriv]
  field_simp

/-- The derivative of the yield stress with respect to the second reading, divided by the yield stress, is 1/(p2 − p1). -/
theorem yield_stress_log_deriv_second_reading (a p1 p2 u1 u2 ss Ys : ℝ) (ha : 0 < a) (hp1 : 0 < p1) (hp2 : 0 < p2) (hu1 : 0 < u1)
    (hu2 : 0 < u2) (hne : u2 - u1 ≠ 0) (hne1 : Ys ≠ 0) (hne2 : p2 - p1 ≠ 0)
    (ess : ss = (p2 - p1) / (u2 - u1)) (eYs : Ys = 3 * √3 * ss / (2 * π * a ^ 3)) :
    deriv (fun p2 ↦ 3 * √3 * ((p2 - p1) / (u2 - u1)) / (2 * π * a ^ 3)) p2 / Ys = 1 / (p2 - p1) := by
  subst eYs ess
  have hder : HasDerivAt (fun p2 ↦ 3 * √3 * ((p2 - p1) / (u2 - u1)) / (2 * π * a ^ 3)) _ p2 :=
    ((((hasDerivAt_id' _).sub_const p1).div_const (u2 - u1)).const_mul (3 * √3)).div_const (2 * π * a ^ 3)
  rw [hder.deriv]
  field_simp

/-- The derivative of the yield stress with respect to the first pad's reciprocal thickness, divided by the yield stress, is 1/(u2 − u1). -/
theorem yield_stress_log_deriv_first_reciprocal_thickness (a p1 p2 u1 u2 ss Ys : ℝ) (ha : 0 < a) (hp1 : 0 < p1) (hp2 : 0 < p2) (hu1 : 0 < u1)
    (hu2 : 0 < u2) (hne : u2 - u1 ≠ 0) (hne1 : Ys ≠ 0) (ess : ss = (p2 - p1) / (u2 - u1))
    (eYs : Ys = 3 * √3 * ss / (2 * π * a ^ 3)) :
    deriv (fun u1 ↦ 3 * √3 * ((p2 - p1) / (u2 - u1)) / (2 * π * a ^ 3)) u1 / Ys = 1 / (u2 - u1) := by
  subst eYs ess
  have hder : HasDerivAt (fun u1 ↦ 3 * √3 * ((p2 - p1) / (u2 - u1)) / (2 * π * a ^ 3)) _ u1 :=
    (((hasDerivAt_const _ (p2 - p1)).fun_div ((hasDerivAt_id' _).const_sub u2) hne).const_mul (3 * √3)).div_const (2 * π * a ^ 3)
  rw [hder.deriv]
  grind

/-- The derivative of the yield stress with respect to the second pad's reciprocal thickness, divided by the yield stress, is −1/(u2 − u1). -/
theorem yield_stress_log_deriv_second_reciprocal_thickness (a p1 p2 u1 u2 ss Ys : ℝ) (ha : 0 < a) (hp1 : 0 < p1) (hp2 : 0 < p2) (hu1 : 0 < u1)
    (hu2 : 0 < u2) (hne : u2 - u1 ≠ 0) (hne1 : Ys ≠ 0) (ess : ss = (p2 - p1) / (u2 - u1))
    (eYs : Ys = 3 * √3 * ss / (2 * π * a ^ 3)) :
    deriv (fun u2 ↦ 3 * √3 * ((p2 - p1) / (u2 - u1)) / (2 * π * a ^ 3)) u2 / Ys = (-1) / (u2 - u1) := by
  subst eYs ess
  have hder : HasDerivAt (fun u2 ↦ 3 * √3 * ((p2 - p1) / (u2 - u1)) / (2 * π * a ^ 3)) _ u2 :=
    (((hasDerivAt_const _ (p2 - p1)).fun_div ((hasDerivAt_id' _).sub_const u1) hne).const_mul (3 * √3)).div_const (2 * π * a ^ 3)
  rw [hder.deriv]
  grind

/-- The derivative of the force offset with respect to the first reading is (bs + u2)/(u2 − u1). -/
theorem offset_deriv_first_reading (a p1 p2 u1 u2 bs : ℝ) (ha : 0 < a) (hp1 : 0 < p1) (hp2 : 0 < p2) (hu1 : 0 < u1)
    (hu2 : 0 < u2) (hne : u2 - u1 ≠ 0) (ebs : bs = 3 * √3 / (2 * a)) :
    deriv (fun p1 ↦ p1 - (p2 - p1) / (u2 - u1) * (3 * √3 / (2 * a) + u1)) p1 = (bs + u2) / (u2 - u1) := by
  subst ebs
  have hder : HasDerivAt (fun p1 ↦ p1 - (p2 - p1) / (u2 - u1) * (3 * √3 / (2 * a) + u1)) _ p1 :=
    (hasDerivAt_id' _).fun_sub ((((hasDerivAt_id' _).const_sub p2).div_const (u2 - u1)).mul_const (3 * √3 / (2 * a) + u1))
  rw [hder.deriv]
  field_simp
  ring

/-- The derivative of the force offset with respect to the second reading is −(bs + u1)/(u2 − u1). -/
theorem offset_deriv_second_reading (a p1 p2 u1 u2 bs : ℝ) (ha : 0 < a) (hp1 : 0 < p1) (hp2 : 0 < p2) (hu1 : 0 < u1)
    (hu2 : 0 < u2) (hne : u2 - u1 ≠ 0) (ebs : bs = 3 * √3 / (2 * a)) :
    deriv (fun p2 ↦ p1 - (p2 - p1) / (u2 - u1) * (3 * √3 / (2 * a) + u1)) p2 = (-(bs + u1)) / (u2 - u1) := by
  subst ebs
  have hder : HasDerivAt (fun p2 ↦ p1 - (p2 - p1) / (u2 - u1) * (3 * √3 / (2 * a) + u1)) _ p2 :=
    ((((hasDerivAt_id' _).sub_const p1).div_const (u2 - u1)).mul_const (3 * √3 / (2 * a) + u1)).const_sub p1
  rw [hder.deriv]
  ring

/-- The derivative of the force offset with respect to the first pad's reciprocal thickness is −ss·(bs + u2)/(u2 − u1). -/
theorem offset_deriv_first_reciprocal_thickness (a p1 p2 u1 u2 bs ss : ℝ) (ha : 0 < a) (hp1 : 0 < p1) (hp2 : 0 < p2) (hu1 : 0 < u1)
    (hu2 : 0 < u2) (hne : u2 - u1 ≠ 0) (ebs : bs = 3 * √3 / (2 * a))
    (ess : ss = (p2 - p1) / (u2 - u1)) :
    deriv (fun u1 ↦ p1 - (p2 - p1) / (u2 - u1) * (3 * √3 / (2 * a) + u1)) u1 = (-ss) * (bs + u2) / (u2 - u1) := by
  subst ess ebs
  have hder : HasDerivAt (fun u1 ↦ p1 - (p2 - p1) / (u2 - u1) * (3 * √3 / (2 * a) + u1)) _ u1 :=
    (((hasDerivAt_const _ (p2 - p1)).fun_div ((hasDerivAt_id' _).const_sub u2) hne).fun_mul ((hasDerivAt_id' _).const_add (3 * √3 / (2 * a)))).const_sub p1
  rw [hder.deriv]
  field_simp
  ring

/-- The derivative of the force offset with respect to the second pad's reciprocal thickness is ss·(bs + u1)/(u2 − u1). -/
theorem offset_deriv_second_reciprocal_thickness (a p1 p2 u1 u2 bs ss : ℝ) (ha : 0 < a) (hp1 : 0 < p1) (hp2 : 0 < p2) (hu1 : 0 < u1)
    (hu2 : 0 < u2) (hne : u2 - u1 ≠ 0) (ebs : bs = 3 * √3 / (2 * a))
    (ess : ss = (p2 - p1) / (u2 - u1)) :
    deriv (fun u2 ↦ p1 - (p2 - p1) / (u2 - u1) * (3 * √3 / (2 * a) + u1)) u2 = ss * (bs + u1) / (u2 - u1) := by
  subst ess ebs
  have hder : HasDerivAt (fun u2 ↦ p1 - (p2 - p1) / (u2 - u1) * (3 * √3 / (2 * a) + u1)) _ u2 :=
    (((hasDerivAt_const _ (p2 - p1)).fun_div ((hasDerivAt_id' _).sub_const u1) hne).mul_const (3 * √3 / (2 * a) + u1)).const_sub p1
  rw [hder.deriv]
  field_simp
  ring

/-- The derivative of the force offset with respect to the contact radius, at fixed readings and pad thicknesses, is ss·bs/a. -/
theorem offset_deriv_contact_radius (a p1 p2 u1 u2 bs ss : ℝ) (ha : 0 < a) (hp1 : 0 < p1) (hp2 : 0 < p2) (hu1 : 0 < u1)
    (hu2 : 0 < u2) (hne : u2 - u1 ≠ 0) (ebs : bs = 3 * √3 / (2 * a))
    (ess : ss = (p2 - p1) / (u2 - u1)) :
    deriv (fun a ↦ p1 - (p2 - p1) / (u2 - u1) * (3 * √3 / (2 * a) + u1)) a = ss * bs / a := by
  subst ess ebs
  have hder : HasDerivAt (fun a ↦ p1 - (p2 - p1) / (u2 - u1) * (3 * √3 / (2 * a) + u1)) _ a :=
    ((((hasDerivAt_const _ (3 * √3)).fun_div ((hasDerivAt_id' _).const_mul 2) (by positivity)).add_const u1).const_mul ((p2 - p1) / (u2 - u1))).const_sub p1
  rw [hder.deriv]
  ring

end YieldStressAndForceOffsetFrom
